import Mathlib

/-!
# Potentials of the 1s density and the 1s–2s orbital product

Lithium 1s²2s is modelled in atomic units with hydrogenic orbitals of common exponent ζ > 0. The variable x = ζr is the distance r from the nucleus multiplied by ζ. The orbitals are ψₙ = (ζ³/(4π))^(1/2) uₙ(x)/x, with u₁ = 2x exp(−x) for 1s and u₂ = x(2 − x) exp(−x/2)/√8 for 2s.

Each product ψₘψₙ is a spherical distribution. Its electrostatic potential divided by ζ is the sum of an inner term, (1/x) ∫ uₘuₙ dy over y from 0 to x, and an outer term, ∫ uₘuₙ/y dy over y from x to ∞. V11 denotes this scaled potential at x for the 1s density ψ₁², and V12 that for the product ψ₁ψ₂. The closed forms of the inner and outer terms are taken as given; the theorems add them.
-/

open Real

namespace PotentialsOfTheSDensityAnd

/-- For x > 0, the inner term [1 − (1 + 2x + 2x²) exp(−2x)]/x and the outer term (1 + 2x) exp(−2x) of the 1s density add up to the scaled potential V11 = 1/x − (1 + 1/x) exp(−2x). -/
theorem inner_and_outer_terms_sum_to_1s_potential (x V11 : ℝ) (hx : 0 < x) (eV11 : V11 = 1 / x - (1 + 1 / x) * exp ((-2) * x)) :
    (1 - (1 + 2 * x + 2 * x ^ 2) * exp ((-2) * x)) / x + (1 + 2 * x) * exp ((-2) * x) = V11 := by
  subst eV11
  field_simp
  ring

/-- For x > 0, the inner term (2x²/3) exp(−3x/2)/√2 and the outer term (−2x²/3 + 4x/9 + 8/27) exp(−3x/2)/√2 of the 1s–2s orbital product add up to the scaled potential V12 = (4/27)(2 + 3x) exp(−3x/2)/√2. -/
theorem inner_and_outer_terms_sum_to_1s_2s_product_potential (x V12 : ℝ) (hx : 0 < x) (eV12 : V12 = 4 / 27 * (2 + 3 * x) * exp ((-3) * x / 2) / √2) :
    (2 * x ^ 2 / 3 + ((-2) * x ^ 2 / 3 + 4 * x / 9 + 8 / 27)) * exp ((-3) * x / 2) / √2 = V12 := by
  subst eV12
  ring

end PotentialsOfTheSDensityAnd
